import Mathlib

/-!
# Mean photon counts in an interferometric height measurement of an EUV mask pixel

The height of a pixel on an EUV mask shifts the phase of the light it reflects. The pixel is treated as one coherent mode, whose light is mixed with a known, mode-matched reference on a balanced beam splitter. Here ns is the mean number of detected photons from the pixel and ms the mean number from the reference; both are positive. psi is the phase of the reflected light minus a known offset, in radians, and the operating point is psi = 0. As a premise, the two outputs give independent, background-free Poisson counts with means

mup = (ns + ms)/2 + √(ns·ms)·sin psi,
mum = (ns + ms)/2 − √(ns·ms)·sin psi.

The mean count difference is thus mup − mum, and its variance is mup + mum.
-/

open Real

namespace MeanPhotonCountsInAnInterferometric

/-- At the operating point psi = 0, the derivative with respect to psi of the difference between the two mean output counts is 2√(ns·ms). -/
theorem mean_count_difference_slope_at_operating_point (ns ms : ℝ) (hns : 0 < ns) (hms : 0 < ms) :
    deriv (fun psi ↦ (ns + ms) / 2 + √(ns * ms) * sin psi - ((ns + ms) / 2 - √(ns * ms) * sin psi)) 0 = 2 * √(ns * ms) := by
  have hder : HasDerivAt (fun psi ↦ (ns + ms) / 2 + √(ns * ms) * sin psi - ((ns + ms) / 2 - √(ns * ms) * sin psi)) _ 0 :=
    (((hasDerivAt_id' _).sin.const_mul (√(ns * ms))).const_add ((ns + ms) / 2)).fun_sub (((hasDerivAt_id' _).sin.const_mul (√(ns * ms))).const_sub ((ns + ms) / 2))
  rw [hder.deriv]
  simp
  ring

/-- At every phase psi, the mean counts of the two outputs add up to ns + ms, the total mean number of detected photons from the pixel and the reference. -/
theorem mean_output_counts_sum_to_pixel_plus_reference (ns ms psi mum mup : ℝ) (hns : 0 < ns) (hms : 0 < ms)
    (emum : mum = (ns + ms) / 2 - √(ns * ms) * sin psi)
    (emup : mup = (ns + ms) / 2 + √(ns * ms) * sin psi) :
    mup + mum = ns + ms := by
  subst emup emum
  ring

end MeanPhotonCountsInAnInterferometric
